import Mathlib

/-!
# Dissociation of a diatomic gas in a stirred plasma source

A diatomic gas X₂ flows steadily into a stirred plasma source with uniform densities. Molecules split into atoms, atoms recombine in pairs at the wall, and the outlet pumps both species with the same volumetric speed. All frequencies are constant while the plasma is on. Before ignition the source is in its steady state without atoms.

nu is the dissociation frequency per molecule, kw the frequency at which an atom is lost at the wall, g the pumping speed divided by the source volume, and q the number of molecules fed in per unit volume and time. Pa1 is the probability that a nucleus still in the source at age t is a free atom. Elsewhere t is the time since ignition, nXt and n2t are the densities of atoms and molecules at t, Mt = nXt + 2·n2t is the density of nuclei, and fs is the steady-state share of nuclei that are free atoms.
-/

open Real

namespace DissociationOfADiatomicGasIn

/-- The probability nu/(nu + kw)·(1 − exp(−(nu + kw)t)) that a nucleus of age t is a free atom changes with age at the rate nu·(1 − Pa1) − kw·Pa1. -/
theorem free_nucleus_probability_satisfies_rate_equation (nu kw t Pa1 : ℝ) (hnu : 0 < nu) (hkw : 0 < kw) (ht : 0 < t)
    (ePa1 : Pa1 = nu / (nu + kw) * (1 - exp ((-(nu + kw)) * t))) :
    deriv (fun t ↦ nu / (nu + kw) * (1 - exp ((-(nu + kw)) * t))) t = nu * (1 - Pa1) - kw * Pa1 := by
  subst ePa1
  have hder : HasDerivAt (fun t ↦ nu / (nu + kw) * (1 - exp ((-(nu + kw)) * t))) _ t :=
    (((hasDerivAt_id' _).const_mul (-(nu + kw))).exp.const_sub 1).const_mul (nu / (nu + kw))
  rw [hder.deriv]
  field_simp
  ring

/-- The atom density Mt·fs·(1 − exp(−(nu + kw + g)t)) satisfies the atom balance: its time derivative is the gain of two atoms per dissociation minus the losses to the wall and the pump. -/
theorem atom_density_after_ignition_satisfies_atom_balance (nu kw g q t Mt fs nXt n2t : ℝ) (hnu : 0 < nu) (hkw : 0 < kw) (hg : 0 < g) (hq : 0 < q)
    (ht : 0 < t) (eMt : Mt = 2 * q / g) (efs : fs = nu / (nu + kw + g))
    (enXt : nXt = Mt * fs * (1 - exp ((-(nu + kw + g)) * t))) (en2t : n2t = (Mt - nXt) / 2) :
    deriv (fun t ↦ 2 * q / g * (nu / (nu + kw + g)) * (1 - exp ((-(nu + kw + g)) * t))) t = 2 * nu * n2t - (kw + g) * nXt := by
  subst en2t enXt efs eMt
  have hder : HasDerivAt (fun t ↦ 2 * q / g * (nu / (nu + kw + g)) * (1 - exp ((-(nu + kw + g)) * t))) _ t :=
    (((hasDerivAt_id' _).const_mul (-(nu + kw + g))).exp.const_sub 1).const_mul (2 * q / g * (nu / (nu + kw + g)))
  rw [hder.deriv]
  field_simp
  ring

/-- The molecule density (Mt − nXt)/2, with the same exponential atom density, satisfies the molecule balance. Its time derivative is the feed minus dissociation and pumping, plus half a molecule for each atom lost at the wall. -/
theorem molecule_density_after_ignition_satisfies_molecule_balance (nu kw g q t Mt fs nXt n2t : ℝ) (hnu : 0 < nu) (hkw : 0 < kw) (hg : 0 < g) (hq : 0 < q)
    (ht : 0 < t) (eMt : Mt = 2 * q / g) (efs : fs = nu / (nu + kw + g))
    (enXt : nXt = Mt * fs * (1 - exp ((-(nu + kw + g)) * t))) (en2t : n2t = (Mt - nXt) / 2) :
    deriv (fun t ↦ (2 * q / g - 2 * q / g * (nu / (nu + kw + g)) * (1 - exp ((-(nu + kw + g)) * t))) / 2) t = q - (nu + g) * n2t + kw * nXt / 2 := by
  subst en2t enXt efs eMt
  have hder : HasDerivAt (fun t ↦ (2 * q / g - 2 * q / g * (nu / (nu + kw + g)) * (1 - exp ((-(nu + kw + g)) * t))) / 2) _ t :=
    (((((hasDerivAt_id' _).const_mul (-(nu + kw + g))).exp.const_sub 1).const_mul (2 * q / g * (nu / (nu + kw + g)))).const_sub (2 * q / g)).div_const 2
  rw [hder.deriv]
  field_simp
  ring

/-- The wall recombination frequency kw equals the steady-state share of nuclei bound in molecules, 1 − fs, times the total frequency nu + kw + g, minus the pumping frequency g. -/
theorem wall_frequency_from_dissociated_fraction_and_total_rate (nu kw g fs : ℝ) (hnu : 0 < nu) (hkw : 0 < kw) (hg : 0 < g)
    (efs : fs = nu / (nu + kw + g)) :
    (1 - fs) * (nu + kw + g) - g = kw := by
  subst efs
  field_simp
  ring

end DissociationOfADiatomicGasIn
